import Mathlib

/-!
# Inductive coil and plasma: inversion of impedance readings and sensitivities of the efficiency

A coil with unloaded reactance X1s = ωL₁, unloaded quality factor Qs and resistance X1s/Qs couples inductively to a plasma, with coupling coefficient ks. The plasma is a one-turn loop with uniform current density, geometric inductance L₂, resistance Rp and constant electron collision frequency ν; ω is the angular drive frequency. Capacitive coupling is neglected, and the coil's own resistance and inductance stay unchanged.

The plasma raises the coil's series resistance by a and lowers its series reactance by b. With K = ks²·X1s, the model gives a − ib = K/(xf + i·yf), where xf = Rp/(ωL₂), sf = ω/ν and yf = 1 + sf·xf. The efficiency ee is the plasma's share of the dissipated power; Bf is its upper limit at given ks and Qs. The formulas for xf, yf, sf, ee and Bf are hypotheses.
-/

open Real

namespace InductiveCoilAndPlasmaInversionOf

/-- For positive a, b and K, with xf = K·a/(a² + b²) and yf = K·b/(a² + b²), the frequency ratio sf = (yf − 1)/xf equals b/a − 1/xf. -/
theorem frequency_ratio_from_impedance_changes (a b K xf yf sf : ℝ) (ha : 0 < a) (hb : 0 < b) (hK : 0 < K)
    (exf : xf = K * a / (a ^ 2 + b ^ 2)) (eyf : yf = K * b / (a ^ 2 + b ^ 2))
    (esf : sf = (yf - 1) / xf) :
    sf = b / a - 1 / xf := by
  subst esf eyf exf
  field_simp

/-- At fixed resistance rise a and reactance drop b, the inferred frequency ratio sf depends on K according to K·∂sf/∂K = 1/xf. -/
theorem frequency_ratio_sensitivity_to_coupling_scale (a b K xf : ℝ) (ha : 0 < a) (hb : 0 < b) (hK : 0 < K)
    (exf : xf = K * a / (a ^ 2 + b ^ 2)) :
    K * deriv (fun K ↦ (K * b / (a ^ 2 + b ^ 2) - 1) / (K * a / (a ^ 2 + b ^ 2))) K = 1 / xf := by
  subst exf
  have hder : HasDerivAt (fun K ↦ (K * b / (a ^ 2 + b ^ 2) - 1) / (K * a / (a ^ 2 + b ^ 2))) _ K :=
    ((((hasDerivAt_id' _).mul_const b).div_const (a ^ 2 + b ^ 2)).sub_const 1).fun_div (((hasDerivAt_id' _).mul_const a).div_const (a ^ 2 + b ^ 2)) (by positivity)
  rw [hder.deriv]
  field_simp
  ring

/-- At fixed unloaded reactance and quality factor, the efficiency ee = a/(a + X1s/Qs) depends on the resistance rise a according to a·∂ee/∂a = ee·(1 − ee). -/
theorem efficiency_sensitivity_to_resistance_rise (X1s a Qs ee : ℝ) (hX1s : 0 < X1s) (ha : 0 < a) (hQs : 0 < Qs)
    (eee : ee = a / (a + X1s / Qs)) :
    a * deriv (fun a ↦ a / (a + X1s / Qs)) a = ee * (1 - ee) := by
  subst eee
  have hder : HasDerivAt (fun a ↦ a / (a + X1s / Qs)) _ a :=
    (hasDerivAt_id' _).fun_div ((hasDerivAt_id' _).add_const (X1s / Qs)) (by positivity)
  rw [hder.deriv]
  field_simp

/-- At fixed resistance rise and unloaded reactance, the efficiency ee = a/(a + X1s/Qs) depends on the quality factor according to Qs·∂ee/∂Qs = ee·(1 − ee). -/
theorem efficiency_sensitivity_to_quality_factor (X1s a Qs ee : ℝ) (hX1s : 0 < X1s) (ha : 0 < a) (hQs : 0 < Qs)
    (eee : ee = a / (a + X1s / Qs)) :
    Qs * deriv (fun Qs ↦ a / (a + X1s / Qs)) Qs = ee * (1 - ee) := by
  subst eee
  have hder : HasDerivAt (fun Qs ↦ a / (a + X1s / Qs)) _ Qs :=
    (hasDerivAt_const _ a).fun_div (((hasDerivAt_const _ X1s).fun_div (hasDerivAt_id' _) (by positivity)).const_add a) (by positivity)
  rw [hder.deriv]
  field_simp
  ring

/-- At fixed quality factor, the efficiency limit Bf = ks²·Qs/(2 + ks²·Qs) depends on the coupling coefficient according to ks·∂Bf/∂ks = 2·Bf·(1 − Bf). -/
theorem efficiency_limit_sensitivity_to_coupling_coefficient (ks Qs Bf : ℝ) (hks : 0 < ks) (hQs : 0 < Qs) (eBf : Bf = ks ^ 2 * Qs / (2 + ks ^ 2 * Qs)) :
    ks * deriv (fun ks ↦ ks ^ 2 * Qs / (2 + ks ^ 2 * Qs)) ks = 2 * Bf * (1 - Bf) := by
  subst eBf
  have hder : HasDerivAt (fun ks ↦ ks ^ 2 * Qs / (2 + ks ^ 2 * Qs)) _ ks :=
    (((hasDerivAt_id' _).fun_pow 2).mul_const Qs).fun_div ((((hasDerivAt_id' _).fun_pow 2).mul_const Qs).const_add 2) (by positivity)
  rw [hder.deriv]
  field_simp
  ring

/-- At fixed coupling coefficient, the efficiency limit Bf = ks²·Qs/(2 + ks²·Qs) depends on the quality factor according to Qs·∂Bf/∂Qs = Bf·(1 − Bf). -/
theorem efficiency_limit_sensitivity_to_quality_factor (ks Qs Bf : ℝ) (hks : 0 < ks) (hQs : 0 < Qs) (eBf : Bf = ks ^ 2 * Qs / (2 + ks ^ 2 * Qs)) :
    Qs * deriv (fun Qs ↦ ks ^ 2 * Qs / (2 + ks ^ 2 * Qs)) Qs = Bf * (1 - Bf) := by
  subst eBf
  have hder : HasDerivAt (fun Qs ↦ ks ^ 2 * Qs / (2 + ks ^ 2 * Qs)) _ Qs :=
    ((hasDerivAt_id' _).const_mul (ks ^ 2)).fun_div (((hasDerivAt_id' _).const_mul (ks ^ 2)).const_add 2) (by positivity)
  rw [hder.deriv]
  field_simp

end InductiveCoilAndPlasmaInversionOf
